import Mathlib

/-!
# Sum of thermionic contact resistivities for one metal on n-type and p-type regions

One metal contacts nondegenerate n-type and p-type regions of a semiconductor with band gap G, at temperature Ts. Both contacts have the same interface, so if ph is the electron barrier, the hole barrier is G − ph; both are energies. Majority carriers cross by thermionic emission with Boltzmann occupations, without tunnelling, reflection or image force. Here q is the elementary charge, kb is Boltzmann's constant, and an and ap are the Richardson constants of electrons and holes.

The zero-bias contact resistivities (resistance times area) are taken as given: rn = kb/(q·an·Ts)·exp(ph/(kb·Ts)) for the n contact and rp = kb/(q·ap·Ts)·exp((G − ph)/(kb·Ts)) for the p contact. Their geometric mean is r0 = kb/(q·Ts·√(an·ap))·exp(G/(2·kb·Ts)). All these quantities are positive.
-/

open Real

namespace SumOfThermionicContactResistivitiesFor

/-- The derivative of the sum of the two contact resistivities with respect to the electron barrier ph, with the hole barrier equal to G − ph, is (rn − rp)/(kb·Ts). -/
theorem deriv_resistivity_sum_eq_difference_div_thermal_energy (q kb Ts an ap G ph rn rp : ℝ) (hq : 0 < q) (hkb : 0 < kb) (hTs : 0 < Ts) (han : 0 < an)
    (hap : 0 < ap) (hG : 0 < G) (hph : 0 < ph)
    (ern : rn = kb / (q * an * Ts) * exp (ph / (kb * Ts)))
    (erp : rp = kb / (q * ap * Ts) * exp ((G - ph) / (kb * Ts))) :
    deriv (fun ph ↦ kb / (q * an * Ts) * exp (ph / (kb * Ts)) + kb / (q * ap * Ts) * exp ((G - ph) / (kb * Ts))) ph = (rn - rp) / (kb * Ts) := by
  subst erp ern
  have hder : HasDerivAt (fun ph ↦ kb / (q * an * Ts) * exp (ph / (kb * Ts)) + kb / (q * ap * Ts) * exp ((G - ph) / (kb * Ts))) _ ph :=
    (((hasDerivAt_id' _).div_const (kb * Ts)).exp.const_mul (kb / (q * an * Ts))).fun_add ((((hasDerivAt_id' _).const_sub G).div_const (kb * Ts)).exp.const_mul (kb / (q * ap * Ts)))
  rw [hder.deriv]
  ring

/-- With the metal Fermi level at midgap, so that both barriers are G/2, the sum of the two contact resistivities divided by 2·r0 equals (an + ap)/(2·√(an·ap)), the ratio of the arithmetic to the geometric mean of the Richardson constants. -/
theorem midgap_resistivity_sum_ratio_eq_arithmetic_div_geometric_mean (q kb Ts an ap G r0 : ℝ) (hq : 0 < q) (hkb : 0 < kb) (hTs : 0 < Ts) (han : 0 < an)
    (hap : 0 < ap) (hG : 0 < G)
    (er0 : r0 = kb / (q * Ts * √(an * ap)) * exp (G / (2 * kb * Ts))) :
    (kb / (q * an * Ts) * exp (G / 2 / (kb * Ts)) + kb / (q * ap * Ts) * exp ((G - G / 2) / (kb * Ts))) / (2 * r0) = (an + ap) / (2 * √(an * ap)) := by
  subst er0
  field_simp
  rw [Real.sq_sqrt (by positivity)]
  ring

end SumOfThermionicContactResistivitiesFor
